import Mathlib

/-!
# Temperature dependence of the base–emitter voltage of an npn transistor

An npn transistor has a collector current imposed as ∝ t^mexp and an electron mobility in the base ∝ t^(−nu), where t is the absolute temperature. Carriers are nondegenerate; base dimensions and doping are fixed.

kq is Boltzmann's constant over the elementary charge q. The band gap over q is vg − sl·t, or Egc = vg − sl·t² for the curved gap. Vs and Vc are the base–emitter voltages at t for the linear and the curved gap. vr is the voltage at the reference temperature tr; for the curved gap it is instead the dimensionless value of (Vc − Egc)/(kq·t) at t = 1.

ce and ph are the electron and hole densities at the base edge of the emitter junction. ca·t^(3/2) and cb·t^(3/2) are the effective densities of states of the conduction and valence bands.
-/

open Real

namespace TemperatureDependenceOfTheBaseEmitter

/-- For a linear gap, the derivative of the base–emitter voltage formula with respect to temperature is (Vs − vg − (4 − nu − mexp)·kq·t)/t. The reference temperature and the reference voltage enter this slope only through Vs. -/
theorem base_emitter_voltage_slope_linear_gap (t tr vg vr kq mexp nu Vs : ℝ) (ht : 0 < t) (htr : 0 < tr) (hvg : 0 < vg) (hvr : 0 < vr)
    (hkq : 0 < kq) (hmexp : 0 < mexp) (hnu : 0 < nu)
    (eVs : Vs = vg * (1 - t / tr) + vr * t / tr - (4 - nu - mexp) * kq * t * log (t / tr)) :
    deriv (fun t ↦ vg * (1 - t / tr) + vr * t / tr - (4 - nu - mexp) * kq * t * log (t / tr)) t = (Vs - vg - (4 - nu - mexp) * kq * t) / t := by
  subst eVs
  have hder : HasDerivAt (fun t ↦ vg * (1 - t / tr) + vr * t / tr - (4 - nu - mexp) * kq * t * log (t / tr)) _ t :=
    (((((hasDerivAt_id' _).div_const tr).const_sub 1).const_mul vg).fun_add (((hasDerivAt_id' _).const_mul vr).div_const tr)).fun_sub (((hasDerivAt_id' _).const_mul ((4 - nu - mexp) * kq)).fun_mul (((hasDerivAt_id' _).div_const tr).log (by positivity)))
  rw [hder.deriv]
  field_simp
  ring

/-- At fixed electron and hole densities and for a linear gap, the electron–hole pair potential over q, divided by temperature, has the temperature derivative −(vg + 3·kq·t)/t². -/
theorem pair_potential_over_temperature_deriv_fixed_densities (t vg kq ce ph ca cb sl : ℝ) (ht : 0 < t) (hvg : 0 < vg) (hkq : 0 < kq) (hce : 0 < ce)
    (hph : 0 < ph) (hca : 0 < ca) (hcb : 0 < cb) (hsl : 0 < sl) :
    deriv (fun t ↦ (vg - sl * t + kq * t * log (ce / (ca * (√t) ^ 3)) + kq * t * log (ph / (cb * (√t) ^ 3))) / t) t = (-(vg + 3 * kq * t)) / t ^ 2 := by
  have hder : HasDerivAt (fun t ↦ (vg - sl * t + kq * t * log (ce / (ca * (√t) ^ 3)) + kq * t * log (ph / (cb * (√t) ^ 3))) / t) _ t :=
    (((((hasDerivAt_id' _).const_mul sl).const_sub vg).fun_add (((hasDerivAt_id' _).const_mul kq).fun_mul (((hasDerivAt_const _ ce).fun_div ((((hasDerivAt_id' _).sqrt (by positivity)).fun_pow 3).const_mul ca) (by positivity)).log (by positivity)))).fun_add (((hasDerivAt_id' _).const_mul kq).fun_mul (((hasDerivAt_const _ ph).fun_div ((((hasDerivAt_id' _).sqrt (by positivity)).fun_pow 3).const_mul cb) (by positivity)).log (by positivity)))).fun_div (hasDerivAt_id' _) (by positivity)
  rw [hder.deriv]
  grind

/-- For a linear gap and the imposed current law, the base–emitter voltage formula divided by temperature has the temperature derivative −vg/t² − (4 − nu − mexp)·kq/t. -/
theorem base_emitter_voltage_over_temperature_deriv (t tr vg vr kq mexp nu : ℝ) (ht : 0 < t) (htr : 0 < tr) (hvg : 0 < vg) (hvr : 0 < vr)
    (hkq : 0 < kq) (hmexp : 0 < mexp) (hnu : 0 < nu) :
    deriv (fun t ↦ (vg * (1 - t / tr) + vr * t / tr - (4 - nu - mexp) * kq * t * log (t / tr)) / t) t = (-vg) / t ^ 2 - (4 - nu - mexp) * kq / t := by
  have hder : HasDerivAt (fun t ↦ (vg * (1 - t / tr) + vr * t / tr - (4 - nu - mexp) * kq * t * log (t / tr)) / t) _ t :=
    ((((((hasDerivAt_id' _).div_const tr).const_sub 1).const_mul vg).fun_add (((hasDerivAt_id' _).const_mul vr).div_const tr)).fun_sub (((hasDerivAt_id' _).const_mul ((4 - nu - mexp) * kq)).fun_mul (((hasDerivAt_id' _).div_const tr).log (by positivity)))).fun_div (hasDerivAt_id' _) (by positivity)
  rw [hder.deriv]
  field_simp
  ring

/-- For a gap quadratic in temperature, the slope of the base–emitter voltage has the same form as for a linear gap, with vg replaced by Egc − t·dEgc/dt. This is the intercept at zero temperature of the tangent to the gap curve at t. -/
theorem base_emitter_voltage_slope_quadratic_gap (t vg vr kq mexp nu sl Egc Vc : ℝ) (ht : 0 < t) (hvg : 0 < vg) (hvr : 0 < vr)
    (hkq : 0 < kq) (hmexp : 0 < mexp) (hnu : 0 < nu) (hsl : 0 < sl)
    (eEgc : Egc = vg - sl * t ^ 2) (eVc : Vc = Egc + kq * t * (vr - (4 - nu - mexp) * log t)) :
    deriv (fun t ↦ vg - sl * t ^ 2 + kq * t * (vr - (4 - nu - mexp) * log t)) t = (Vc - (Egc - t * deriv (fun t ↦ vg - sl * t ^ 2) t) - (4 - nu - mexp) * kq * t) / t := by
  subst eVc eEgc
  have hder1 : HasDerivAt (fun t ↦ vg - sl * t ^ 2 + kq * t * (vr - (4 - nu - mexp) * log t)) _ t :=
    ((((hasDerivAt_id' _).fun_pow 2).const_mul sl).const_sub vg).fun_add (((hasDerivAt_id' _).const_mul kq).fun_mul ((((hasDerivAt_id' _).log (by positivity)).const_mul (4 - nu - mexp)).const_sub vr))
  have hder2 : HasDerivAt (fun t ↦ vg - sl * t ^ 2) _ t :=
    (((hasDerivAt_id' _).fun_pow 2).const_mul sl).const_sub vg
  rw [hder1.deriv, hder2.deriv]
  field_simp
  ring

end TemperatureDependenceOfTheBaseEmitter
